import Mathlib

/-!
# Quartic double well: thermal barrier crossing and corrections to the tunnel splitting

A particle moves in the double well V₀(1−x²/a²)², with well frequency ω, barrier frequency ω_b and Λ = 8V₀/ħω ≫ 1. The following formulas are taken as given.

At energy E, with d = 1−E/V₀, the barrier action K near the top obeys 2K ≈ (V₀/E_c)·d(1+3d/32), where E_c = ħω_b/(2π). At temperature θ, r = E_c/(k_Bθ).

In the Riccati identity, y = x/a. For the state φ(y) localised in the right well, w = φ′/φ obeys w′+w² = Λ²(1−y²)²/4−2Λε, where ε = E/ħω and primes denote y-derivatives.

In the splitting identity, y instead means ln(16Λ). Relative to the leading ground-doublet splitting 4ħω√(Λ/π)·exp(−2Λ/3), the uniform WKB formula ħω·exp(−K)/√(πe), with K taken at E = ħω/2, has the correction (6y−17)/(32Λ), and the true splitting has the correction −71/(48Λ).
-/

open Real

namespace QuarticDoubleWellThermalBarrierCrossing

/-- For r > 0, the derivative of d(1 + 3d/32) with respect to d equals r at d = 16(r − 1)/3. This is the condition for the thermal tunnelling exponent −2K − E/(k_Bθ) to be stationary, with K kept to second order in d. -/
theorem thermal_exponent_stationary_point (r : ℝ) (hr : 0 < r) :
    deriv (fun d ↦ d * (1 + 3 * d / 32)) (16 * (r - 1) / 3) = r := by
  have hder : HasDerivAt (fun d ↦ d * (1 + 3 * d / 32)) _ (16 * (r - 1) / 3) :=
    (hasDerivAt_id' _).fun_mul ((((hasDerivAt_id' _).const_mul 3).div_const 32).const_add 1)
  rw [hder.deriv]
  ring

/-- For y > 0, the terms w₁ = −1/(1 + y) and w₂ = −(y + 3)/(2(1 + y)³) of w = Λ(1 − y²)/2 + w₁ + w₂/Λ + … satisfy w₁′ + w₁² + (1 − y²)w₂ = 1/2. This is the Riccati equation at order Λ⁰ with the energy ε = 1/2 − 1/(4Λ) + …. -/
theorem riccati_identity_at_order_lambda_zero (y : ℝ) (hy : 0 < y) :
    deriv (fun y ↦ (-1) / (1 + y)) y + 1 / (1 + y) ^ 2 + (1 - y ^ 2) * ((-(y + 3)) / (2 * (1 + y) ^ 3)) = 1 / 2 := by
  have hder : HasDerivAt (fun y ↦ (-1) / (1 + y)) _ y :=
    (hasDerivAt_const _ (-1)).fun_div ((hasDerivAt_id' _).const_add 1) (by positivity)
  rw [hder.deriv]
  field_simp
  ring

/-- With y standing for ln(16Λ) > 0, the coefficient (6y − 17)/32 of 1/Λ in the relative correction of the uniform WKB formula exceeds the corresponding coefficient −71/48 of the true splitting by (18y + 91)/96. -/
theorem uniform_splitting_excess_coefficient (y : ℝ) (hy : 0 < y) :
    (6 * y - 17) / 32 + 71 / 48 = (18 * y + 91) / 96 := by
  ring

end QuarticDoubleWellThermalBarrierCrossing
